import Mathlib

/-!
# Sensitivity of an inferred scanner gain ratio to overlay mean squares

A scanner's overlay error is a constant offset plus a gain times the applied correction, plus independent Gaussian noise of mean zero and variance s². After each lot, an EWMA controller with weight L and a model gain updates its offset estimate and sets the next correction to cancel it. With g the ratio of the true gain to the model gain, the steady-state mean square error is 2s²/(2 − Lg) for 0 < Lg < 2. Two runs on the same scanner have weights p (run 1) and q (run 2) and measured mean square overlay errors x (run 1) and y (run 2). Equating each measured value to its expected value gives the inferred gain ratio g = 2(y − x)/(qy − px).
-/

open Real

namespace SensitivityOfAnInferredScannerGain

/-- The derivative of the inferred gain ratio with respect to the mean square error x of run 1, multiplied by x, equals −2xy(q − p)/(qy − px)². -/
theorem gain_ratio_sensitivity_to_run_one_mean_square (p q x y : ℝ) (hp : 0 < p) (hq : 0 < q) (hx : 0 < x) (hy : 0 < y)
    (hne : q * y - p * x ≠ 0) (hne1 : (q * y - p * x) ^ 2 ≠ 0) :
    x * deriv (fun x ↦ 2 * (y - x) / (q * y - p * x)) x = (-2) * x * y * (q - p) / (q * y - p * x) ^ 2 := by
  have hder : HasDerivAt (fun x ↦ 2 * (y - x) / (q * y - p * x)) _ x :=
    (((hasDerivAt_id' _).const_sub y).const_mul 2).fun_div (((hasDerivAt_id' _).const_mul p).const_sub (q * y)) hne
  rw [hder.deriv]
  ring

/-- The derivative of the inferred gain ratio with respect to the mean square error y of run 2, multiplied by y, equals 2xy(q − p)/(qy − px)². -/
theorem gain_ratio_sensitivity_to_run_two_mean_square (p q x y : ℝ) (hp : 0 < p) (hq : 0 < q) (hx : 0 < x) (hy : 0 < y)
    (hne : q * y - p * x ≠ 0) (hne1 : (q * y - p * x) ^ 2 ≠ 0) :
    y * deriv (fun y ↦ 2 * (y - x) / (q * y - p * x)) y = 2 * x * y * (q - p) / (q * y - p * x) ^ 2 := by
  have hder : HasDerivAt (fun y ↦ 2 * (y - x) / (q * y - p * x)) _ y :=
    (((hasDerivAt_id' _).sub_const x).const_mul 2).fun_div (((hasDerivAt_id' _).const_mul q).sub_const (p * x)) hne
  rw [hder.deriv]
  ring

end SensitivityOfAnInferredScannerGain
